import Mathlib

/-!
# Precessional switching window of a voltage-pulsed macrospin

An undamped macrospin in an in-plane field H along x has perpendicular anisotropy field H_k0 > H and starts at (u, 0, s), where u = H/H_k0 and s = √(1 − u²). A voltage pulse V lowers the anisotropy field to H_p = H_k0(1 − V/V_c). With p = H_p/(2H), y = p + 1/2 and time in units of 1/(γμ₀H) (γ: gyromagnetic ratio), the unit magnetization's components mx, my, mz obey dmx/dt = −2p·my·mz and dmz/dt = my. The trial trajectory is parametrized by an angle ph growing at rate Dr. Energy conservation puts any equator crossing at mx = u + p(1 − u²), giving the switching window −2H/(1 − u) < H_p < 2H/(1 + u). Its lower and upper voltage edges are va and vb; hf and Hf are the values of H/H_k0 and H_k0/H inferred from them.
-/

open Real

namespace PrecessionalSwitchingWindowOfAVoltage

/-- At the upper anisotropy limit of the window, p = 1/(1 + u), the equator value mx = u + p(1 − u²) equals 1. -/
theorem equator_mx_is_one_at_upper_anisotropy_limit (u : ℝ) (hu : 0 < u) :
    u + (1 - u ^ 2) / (1 + u) = 1 := by
  field_simp
  ring

/-- At the lower anisotropy limit of the window, p = −1/(1 − u), the equator value mx = u + p(1 − u²) equals −1. -/
theorem equator_mx_is_minus_one_at_lower_anisotropy_limit (u : ℝ) (hu : 0 < u) (hne : 1 - u ≠ 0) :
    u - (1 - u ^ 2) / (1 - u) = -1 := by
  field_simp
  ring

/-- For p > −1/2 and ph > 0, the trajectory mx = u + p s² sin²(ph), my = −s Dr sin(ph), mz = s cos(ph), with Dr = √(1 − 2pu − p²s² sin²(ph)), satisfies Dr · dmx/d(ph) = −2p·my·mz. -/
theorem trial_trajectory_satisfies_mx_equation (u y ph p s Dr my mz : ℝ) (hu : 0 < u) (hy : 0 < y) (hph : 0 < ph) (ep : p = y - 1 / 2)
    (es : s = √(1 - u ^ 2)) (eDr : Dr = √(1 - 2 * p * u - p ^ 2 * s ^ 2 * (sin ph) ^ 2))
    (emy : my = (-s) * sin ph * Dr) (emz : mz = s * cos ph) :
    Dr * deriv (fun ph ↦ u + (y - 1 / 2) * (√(1 - u ^ 2)) ^ 2 * (sin ph) ^ 2) ph = (-2) * p * my * mz := by
  subst emz emy eDr es ep
  have hder : HasDerivAt (fun ph ↦ u + (y - 1 / 2) * (√(1 - u ^ 2)) ^ 2 * (sin ph) ^ 2) _ ph :=
    (((hasDerivAt_id' _).sin.fun_pow 2).const_mul ((y - 1 / 2) * (√(1 - u ^ 2)) ^ 2)).const_add u
  rw [hder.deriv]
  ring

/-- For p > −1/2 and ph > 0, the components mz = s cos(ph) and my = −s Dr sin(ph) satisfy Dr · dmz/d(ph) = my. -/
theorem trial_trajectory_satisfies_mz_equation (u y ph p s Dr my : ℝ) (hu : 0 < u) (hy : 0 < y) (hph : 0 < ph) (ep : p = y - 1 / 2)
    (es : s = √(1 - u ^ 2)) (eDr : Dr = √(1 - 2 * p * u - p ^ 2 * s ^ 2 * (sin ph) ^ 2))
    (emy : my = (-s) * sin ph * Dr) :
    Dr * deriv (fun ph ↦ √(1 - u ^ 2) * cos ph) ph = my := by
  subst emy eDr es ep
  have hder : HasDerivAt (fun ph ↦ √(1 - u ^ 2) * cos ph) _ ph :=
    (hasDerivAt_id' _).cos.const_mul (√(1 - u ^ 2))
  rw [hder.deriv]
  ring

/-- At H_p = 2H/(1 + u), the reduced voltage V/V_c = 1 − H_p/H_k0 equals (1 − u)/(1 + u). -/
theorem lower_voltage_edge_from_upper_anisotropy_limit (u : ℝ) (hu : 0 < u) :
    1 - 2 * u / (1 + u) = (1 - u) / (1 + u) := by
  field_simp
  ring

/-- At H_p = −2H/(1 − u), the reduced voltage V/V_c = 1 − H_p/H_k0 equals (1 + u)/(1 − u). -/
theorem upper_voltage_edge_from_lower_anisotropy_limit (u : ℝ) (hu : 0 < u) (hne : 1 - u ≠ 0) :
    1 + 2 * u / (1 - u) = (1 + u) / (1 - u) := by
  field_simp
  ring

/-- The estimate 2(va + vb)/(vb − va) of H_k0/H, which a symmetric window |H_p| < 2H would give, equals Hf(1 + hf²), where hf = (√vb − √va)/(√vb + √va) and Hf = 1/hf. -/
theorem symmetric_window_overestimates_anisotropy_field (va vb hf Hf : ℝ) (hva : 0 < va) (hvb : 0 < vb) (hne : hf ≠ 0) (hne1 : vb - va ≠ 0)
    (ehf : hf = (√vb - √va) / (√vb + √va)) (eHf : Hf = 1 / hf) :
    2 * (va + vb) / (vb - va) = Hf * (1 + hf ^ 2) := by
  subst eHf ehf
  grind

end PrecessionalSwitchingWindowOfAVoltage
